import Mathlib

/-!
# Orbital composition of the upper Γ₇ level at a wurtzite p-like band edge

An isolated p-like triplet |X⟩, |Y⟩, |Z⟩ with spin 1/2 at zero wave vector is split by isotropic spin-orbit coupling λ L·S and a uniaxial crystal field along z, the c axis of wurtzite. This gives one Γ₉ doublet and two Γ₇ doublets. dso = 3λ/2 is the spin-orbit splitting of the cubic edge, and dcr is the energy of the pair |X⟩, |Y⟩ minus that of |Z⟩ without spin-orbit coupling; both are taken as positive. Ds is the separation of the two Γ₇ levels, ep the energy of the upper one measured from Γ₉, and wzs the weight of |Z⟩ in the upper Γ₇ state. In the basis |m=1,↓⟩, |m=0,↑⟩, where m is the eigenvalue of L_z and |m=0⟩ is the |Z⟩ orbital, the Γ₇ block measured from Γ₉ has diagonal elements −2dso/3 and −dcr − dso/3 and off-diagonal element √2·dso/3.
-/

open Real

namespace OrbitalCompositionOfTheUpperLevel

/-- The weight of |Z⟩ in the upper Γ₇ state, written with the eigenvector components of the 2×2 block, equals the closed form 1/2 − (dcr − dso/3)/(2Ds). -/
theorem z_weight_from_eigenvector_eq_closed_form (dso dcr Ds ep wzs : ℝ) (hdso : 0 < dso) (hdcr : 0 < dcr) (hne : 2 * Ds ≠ 0)
    (hne1 : (ep + 2 * dso / 3) ^ 2 + 2 * dso ^ 2 / 9 ≠ 0)
    (eDs : Ds = √((dso + dcr) ^ 2 - 8 * dso * dcr / 3))
    (eep : ep = (-(dso + dcr)) / 2 + Ds / 2)
    (ewzs : wzs = 1 / 2 - (dcr - dso / 3) / (2 * Ds)) :
    (ep + 2 * dso / 3) ^ 2 / ((ep + 2 * dso / 3) ^ 2 + 2 * dso ^ 2 / 9) = wzs := by
  subst ewzs eep eDs
  grind

/-- The weight of |Z⟩ in the upper Γ₇ state minus the weight obtained by exchanging the spin-orbit and crystal-field parameters is 2(dso − dcr)/(3Ds). -/
theorem z_weight_sub_exchanged_z_weight (dso dcr Ds wzs : ℝ) (hdso : 0 < dso) (hdcr : 0 < dcr) (hne : 2 * Ds ≠ 0)
    (hne1 : 3 * Ds ≠ 0) (eDs : Ds = √((dso + dcr) ^ 2 - 8 * dso * dcr / 3))
    (ewzs : wzs = 1 / 2 - (dcr - dso / 3) / (2 * Ds)) :
    wzs - (1 / 2 - (dso - dcr / 3) / (2 * Ds)) = 2 * (dso - dcr) / (3 * Ds) := by
  subst ewzs eDs
  ring

end OrbitalCompositionOfTheUpperLevel
